import Mathlib

/-!
# Steady shear stress of the Jaumann–Maxwell model

A Maxwell material with constant shear modulus G and constant relaxation time T undergoes homogeneous simple shear at a constant rate g > 0. Its stress rate is the Jaumann rate, and its stress is uniform and steady. The variable x = gT is the dimensionless shear rate. The model gives the steady shear stress as G x/(1 + x²), and this formula is taken as the starting point here. The theorems use the stress divided by G, which is x/(1 + x²).
-/

open Real

namespace SteadyShearStressOfTheJaumann

/-- The steady shear stress, in units of G, differs from 1/2 by (1 − x)²/(2(1 + x²)). -/
theorem half_sub_steady_shear_stress (x : ℝ) (hx : 0 < x) :
    1 / 2 - x / (1 + x ^ 2) = (1 - x) ^ 2 / (2 * (1 + x ^ 2)) := by
  field_simp
  ring

/-- The derivative of the steady shear stress, in units of G, with respect to the dimensionless shear rate x is (1 − x²)/(1 + x²)². -/
theorem deriv_steady_shear_stress (x : ℝ) (hx : 0 < x) :
    deriv (fun x ↦ x / (1 + x ^ 2)) x = (1 - x ^ 2) / (1 + x ^ 2) ^ 2 := by
  have hder : HasDerivAt (fun x ↦ x / (1 + x ^ 2)) _ x :=
    (hasDerivAt_id' _).fun_div (((hasDerivAt_id' _).fun_pow 2).const_add 1) (by positivity)
  rw [hder.deriv]
  ring

end SteadyShearStressOfTheJaumann
